import Mathlib

/-!
# Hydrogen reduction of a metal dihalide layer in a purged reactor: by-product balance and reaction quotient

A solid dihalide layer is reduced at a constant rate by MX₂ + H₂ → M + 2 HX in a well-mixed chamber swept by pure hydrogen. Temperature and total pressure P are constant, the solids are pure phases, and the gas is ideal and initially pure hydrogen. Ng is the fixed amount of gas in the chamber, Fs the molar hydrogen inflow, rs the moles of metal formed per unit time, and tt the time. The outflow is Fs + rs, so the HX mole fraction x obeys Ng·dx/dtt = 2·rs − (Fs + rs)·x. With rr = P/p°, where p° is the standard pressure, the reaction quotient is Q = rr·x²/(1 − x). In reaction_quotient_derivative_in_mole_fraction, u is the mole fraction x. In steady_state_reaction_quotient, u is the ratio rs/Fs.
-/

open Real

namespace HydrogenReductionOfAMetalDihalide

/-- The HX mole fraction x = xₛ·(1 − exp(−(Fs + rs)·tt/Ng)), with steady value xₛ = 2(rs/Fs)/(1 + rs/Fs), satisfies the mass balance Ng·dx/dtt = 2·rs − (Fs + rs)·x at every positive time. -/
theorem hx_mole_fraction_solves_mass_balance (Ng Fs rs tt : ℝ) (hNg : 0 < Ng) (hFs : 0 < Fs) (hrs : 0 < rs) (htt : 0 < tt) :
    Ng * deriv (fun tt ↦ 2 * (rs / Fs) / (1 + rs / Fs) * (1 - exp ((-(Fs + rs)) * tt / Ng))) tt = 2 * rs - (Fs + rs) * (2 * (rs / Fs) / (1 + rs / Fs)) * (1 - exp ((-(Fs + rs)) * tt / Ng)) := by
  have hder : HasDerivAt (fun tt ↦ 2 * (rs / Fs) / (1 + rs / Fs) * (1 - exp ((-(Fs + rs)) * tt / Ng))) _ tt :=
    ((((hasDerivAt_id' _).const_mul (-(Fs + rs))).div_const Ng).exp.const_sub 1).const_mul (2 * (rs / Fs) / (1 + rs / Fs))
  rw [hder.deriv]
  field_simp
  ring

/-- For a positive HX mole fraction u ≠ 1, the derivative of the reaction quotient rr·u²/(1 − u) with respect to u is rr·u·(2 − u)/(1 − u)². -/
theorem reaction_quotient_derivative_in_mole_fraction (u rr : ℝ) (hu : 0 < u) (hrr : 0 < rr) (hne : 1 - u ≠ 0) (hne1 : (1 - u) ^ 2 ≠ 0) :
    deriv (fun u ↦ rr * u ^ 2 / (1 - u)) u = rr * u * (2 - u) / (1 - u) ^ 2 := by
  have hder : HasDerivAt (fun u ↦ rr * u ^ 2 / (1 - u)) _ u :=
    (((hasDerivAt_id' _).fun_pow 2).const_mul rr).fun_div ((hasDerivAt_id' _).const_sub 1) hne
  rw [hder.deriv]
  ring

/-- At the steady HX mole fraction 2u/(1 + u), where u is the ratio of reduction rate to hydrogen inflow (u > 0, u ≠ 1), the reaction quotient equals 4·rr·u²/(1 − u²). -/
theorem steady_state_reaction_quotient (u rr : ℝ) (hu : 0 < u) (hrr : 0 < rr) (hne : 1 - 2 * u / (1 + u) ≠ 0)
    (hne1 : 1 - u ^ 2 ≠ 0) :
    rr * (2 * u / (1 + u)) ^ 2 / (1 - 2 * u / (1 + u)) = 4 * rr * u ^ 2 / (1 - u ^ 2) := by
  grind

end HydrogenReductionOfAMetalDihalide
